import Mathlib

/-!
# Back-face temperature of a film-coated die under a sinusoidal heat flux

A laterally infinite die of thickness t and conductivity k is in steady state. A heat flux q·cos(sx), of wavenumber s, enters the front face z = 0, which exchanges no other heat. The back face z = t carries a metal film, isothermal across its thickness and in perfect contact, with sheet conductance G (film conductivity times film thickness). It loses heat to a fixed ambient with coefficient hb. The effective back-face heat transfer coefficient is He = hb + G·s².

The temperature rise is θ(z)·cos(sx), with the profile taken as
θ(z) = Amp·[cosh(s(t−z)) + (He/(k·s))·sinh(s(t−z))],
where Amp = q/[k·s·sinh(st) + He·cosh(st)].

The dimensionless groups are u = s·t, B = hb·t/k and M = G/(k·t). Du is the value of D(u) = u·sinh(u) + (B + M·u²)·cosh(u). All parameters are positive.
-/

open Real

namespace BackFaceTemperatureOfAFilm

/-- The temperature profile satisfies the front-face condition −k·θ′(0) = q. -/
theorem profile_satisfies_front_flux_condition (s t k hb G q : ℝ) (hs : 0 < s) (ht : 0 < t) (hk : 0 < k) (hhb : 0 < hb) (hG : 0 < G)
    (hq : 0 < q) :
    (-k) * deriv (fun z ↦ q / (k * s * sinh (s * t) + (hb + G * s ^ 2) * cosh (s * t)) * (cosh (s * (t - z)) + (hb + G * s ^ 2) / (k * s) * sinh (s * (t - z)))) 0 = q := by
  have hder : HasDerivAt (fun z ↦ q / (k * s * sinh (s * t) + (hb + G * s ^ 2) * cosh (s * t)) * (cosh (s * (t - z)) + (hb + G * s ^ 2) / (k * s) * sinh (s * (t - z)))) _ 0 :=
    ((((hasDerivAt_id' _).const_sub t).const_mul s).cosh.fun_add ((((hasDerivAt_id' _).const_sub t).const_mul s).sinh.const_mul ((hb + G * s ^ 2) / (k * s)))).const_mul (q / (k * s * sinh (s * t) + (hb + G * s ^ 2) * cosh (s * t)))
  rw [hder.deriv]
  field_simp
  ring

/-- At the back face z = t, the temperature profile takes the value Amp = q/[k·s·sinh(st) + He·cosh(st)]. -/
theorem profile_at_back_face_eq_amplitude (s t k hb G q He Amp : ℝ) (hs : 0 < s) (ht : 0 < t) (hk : 0 < k) (hhb : 0 < hb)
    (hG : 0 < G) (hq : 0 < q) (eHe : He = hb + G * s ^ 2)
    (eAmp : Amp = q / (k * s * sinh (s * t) + He * cosh (s * t))) :
    q / (k * s * sinh (s * t) + (hb + G * s ^ 2) * cosh (s * t)) * (cosh (s * (t - t)) + (hb + G * s ^ 2) / (k * s) * sinh (s * (t - t))) = Amp := by
  subst eAmp eHe
  norm_num

/-- With s = u/t, hb = B·k/t and G = M·k·t, the back-face amplitude equals q·t/(k·D(u)). -/
theorem back_face_amplitude_dimensionless_form (t k q u B M Du : ℝ) (ht : 0 < t) (hk : 0 < k) (hq : 0 < q) (hu : 0 < u) (hB : 0 < B)
    (hM : 0 < M) (eDu : Du = u * sinh u + (B + M * u ^ 2) * cosh u) :
    q / (k * (u / t) * sinh (u / t * t) + (B * k / t + M * k * t * (u / t) ^ 2) * cosh (u / t * t)) = q * t / (k * Du) := by
  subst eDu
  field_simp

/-- At u = 0, the dimensionless denominator D(u) of the back-face amplitude equals the cooling group B. -/
theorem dimensionless_denominator_at_zero_wavenumber (B M : ℝ) (hB : 0 < B) (hM : 0 < M) :
    0 * sinh 0 + (B + M * 0 ^ 2) * cosh 0 = B := by
  norm_num

end BackFaceTemperatureOfAFilm
